import Mathlib

/-!
# Gibbs energy of a three-species ideal gas mixture

An ideal gas mixture of three species is held at fixed temperature T and pressure P. The amounts of the species are n1, n2 and n3, all positive. Energies are divided by RT. The chemical potential of species j is then cj + log(nj/(n1 + n2 + n3)), where log is the natural logarithm. The constants c1, c2 and c3 are the standard chemical potentials divided by RT, each plus log(P/P°) with the standard pressure P°; they are taken as positive. The Gibbs energy of the mixture is the sum of the amounts times their chemical potentials. The symbols v1, v2 and v3 are changes in the amounts n1, n2 and n3, of either sign.
-/

open Real

namespace GibbsEnergyOfAThreeSpecies

/-- The derivative of the Gibbs energy of the mixture (divided by RT) with respect to the amount n1, at fixed n2 and n3, is the chemical potential of species 1 (divided by RT). -/
theorem deriv_gibbs_energy_eq_chemical_potential (n1 n2 n3 c1 c2 c3 : ℝ) (hn1 : 0 < n1) (hn2 : 0 < n2) (hn3 : 0 < n3) (hc1 : 0 < c1)
    (hc2 : 0 < c2) (hc3 : 0 < c3) :
    deriv (fun n1 ↦ n1 * (c1 + log (n1 / (n1 + n2 + n3))) + n2 * (c2 + log (n2 / (n1 + n2 + n3))) + n3 * (c3 + log (n3 / (n1 + n2 + n3)))) n1 = c1 + log (n1 / (n1 + n2 + n3)) := by
  have hder : HasDerivAt (fun n1 ↦ n1 * (c1 + log (n1 / (n1 + n2 + n3))) + n2 * (c2 + log (n2 / (n1 + n2 + n3))) + n3 * (c3 + log (n3 / (n1 + n2 + n3)))) _ n1 :=
    (((hasDerivAt_id' _).fun_mul ((((hasDerivAt_id' _).fun_div (((hasDerivAt_id' _).add_const n2).add_const n3) (by positivity)).log (by positivity)).const_add c1)).fun_add (((((hasDerivAt_const _ n2).fun_div (((hasDerivAt_id' _).add_const n2).add_const n3) (by positivity)).log (by positivity)).const_add c2).const_mul n2)).fun_add (((((hasDerivAt_const _ n3).fun_div (((hasDerivAt_id' _).add_const n2).add_const n3) (by positivity)).log (by positivity)).const_add c3).const_mul n3)
  rw [hder.deriv]
  field_simp
  ring

/-- The quadratic form of the second derivatives of the Gibbs energy (divided by RT), taken for the changes v1, v2 and v3, equals a sum of squares weighted by the amounts. Each square is that of the difference between the relative change of one species and the relative change of the total amount. -/
theorem gibbs_quadratic_form_eq_weighted_sum_of_squares (n1 n2 n3 v1 v2 v3 : ℝ) (hn1 : 0 < n1) (hn2 : 0 < n2) (hn3 : 0 < n3) :
    v1 ^ 2 / n1 + v2 ^ 2 / n2 + v3 ^ 2 / n3 - (v1 + v2 + v3) ^ 2 / (n1 + n2 + n3) = n1 * (v1 / n1 - (v1 + v2 + v3) / (n1 + n2 + n3)) ^ 2 + n2 * (v2 / n2 - (v1 + v2 + v3) / (n1 + n2 + n3)) ^ 2 + n3 * (v3 / n3 - (v1 + v2 + v3) / (n1 + n2 + n3)) ^ 2 := by
  field_simp
  ring

end GibbsEnergyOfAThreeSpecies
